import Mathlib

/-!
# Low-temperature expansion of the lattice XY model: mean bond cosine and a sum over bond correlations

Classical angles on a periodic hypercubic lattice have energy H = −J Σ cos φ, where J > 0 and φ is the angle difference across a nearest-neighbour bond. In the theorems, tt is the reduced temperature τ = k_BT/J, dd the dimension d, and NN the number of sites N, all treated as positive reals.

With p = (N−1)/(dN), the low-temperature expansion of the partition function Z is taken as given: ln Z = dN/τ + ((N−1)/2) ln τ + dNp²τ/8 + const + O(τ²). The mean bond cosine is ⟨cos φ⟩ = −τ²(∂ ln Z/∂τ)/(dN).

In the harmonic approximation, the angle differences on two x-bonds separated by r have correlation τg(r). For d = 2, the part of g symmetric under exchanging the axes is u(r) = (δ(r,0) − 1/N)/2. Both ⟨cos φ⟩ and Σ u³ enter the helicity modulus (phase stiffness) at order τ².
-/

open Real

namespace LowTemperatureExpansionOfTheLattice

/-- Differentiating the truncated series dN/τ + ((N−1)/2) ln τ + dNp²τ/8 for ln Z with respect to τ and multiplying by −τ²/(dN) gives 1 − pτ/2 − p²τ²/8, the mean bond cosine through second order. -/
theorem mean_bond_cosine_from_truncated_log_partition_function (tt dd NN : ℝ) (htt : 0 < tt) (hdd : 0 < dd) (hNN : 0 < NN) :
    (-tt ^ 2) * deriv (fun tt ↦ dd * NN / tt + (NN - 1) / 2 * log tt + dd * NN * ((NN - 1) / (dd * NN)) ^ 2 * tt / 8) tt / (dd * NN) = 1 - (NN - 1) / (dd * NN) * tt / 2 - ((NN - 1) / (dd * NN)) ^ 2 * tt ^ 2 / 8 := by
  have hder : HasDerivAt (fun tt ↦ dd * NN / tt + (NN - 1) / 2 * log tt + dd * NN * ((NN - 1) / (dd * NN)) ^ 2 * tt / 8) _ tt :=
    (((hasDerivAt_const _ (dd * NN)).fun_div (hasDerivAt_id' _) (by positivity)).fun_add (((hasDerivAt_id' _).log (by positivity)).const_mul ((NN - 1) / 2))).fun_add (((hasDerivAt_id' _).const_mul (dd * NN * ((NN - 1) / (dd * NN)) ^ 2)).div_const 8)
  rw [hder.deriv]
  field_simp
  ring

/-- On the square lattice, the cube of u = (1 − 1/N)/2 at the origin plus the cubes of u = −1/(2N) at the other N − 1 sites equals (1 − 1/N)(1 − 2/N)/8. -/
theorem sum_of_cubes_of_symmetric_bond_correlation (NN : ℝ) (hNN : 0 < NN) :
    ((1 - 1 / NN) / 2) ^ 3 + (NN - 1) * ((-1) / (2 * NN)) ^ 3 = (1 - 1 / NN) * (1 - 2 / NN) / 8 := by
  field_simp
  ring

end LowTemperatureExpansionOfTheLattice
